import Mathlib

/-!
# Solvent uptake of a rubbery polymer film from vapour

A rubbery polymer film without cross-links takes up solvent from an ideal vapour. It is modelled as a filled lattice with z neighbours per site and random mean-field mixing. There are n1 solvent molecules, each on one site, and n2 chains, each on nseg sites. The solvent volume fraction is f, or x in the long-chain limit. The energies of one solvent–solvent, solvent–segment and non-bonded segment–segment contact are w11, w12 and w22. The number of solvent–segment contacts is n12, and q is the number of non-bonded neighbour positions of all chains. The total contact energy is umix in the mixture and upure in the two pure substances together. The interaction parameter chi is z(w12 − (w11 + w22)/2)/(kT), with Boltzmann constant k and temperature T. The pressure ratio is the solvent's partial pressure divided by its saturation pressure.
-/

open Real

namespace SolventUptakeOfARubberyPolymer

/-- The contact energy of the mixture minus that of the pure substances is the number of solvent–segment contacts times the excess of the solvent–segment contact energy over the mean of the two like-contact energies. -/
theorem contact_energy_of_mixing (n1 w11 w12 w22 z n12 q umix upure : ℝ) (hn1 : 0 < n1) (hw11 : 0 < w11) (hw12 : 0 < w12)
    (hw22 : 0 < w22) (hz : 0 < z) (hn12 : 0 < n12) (hq : 0 < q)
    (eumix : umix = w11 * (z * n1 - n12) / 2 + w22 * (q - n12) / 2 + w12 * n12)
    (eupure : upure = w11 * z * n1 / 2 + w22 * q / 2) :
    umix - upure = n12 * (w12 - (w11 + w22) / 2) := by
  subst eupure eumix
  ring

/-- The derivative of the Gibbs energy of mixing, in units of kT, with respect to the number of solvent molecules at a fixed number of chains is ln f + (1 − 1/nseg)(1 − f) + chi(1 − f)². This is the solvent's chemical potential in the film relative to pure liquid solvent, in units of kT. -/
theorem solvent_chemical_potential_from_gibbs_energy_of_mixing (chi nseg n1 n2 f : ℝ) (hchi : 0 < chi) (hnseg : 0 < nseg) (hn1 : 0 < n1) (hn2 : 0 < n2)
    (ef : f = n1 / (n1 + nseg * n2)) :
    deriv (fun n1 ↦ n1 * log (n1 / (n1 + nseg * n2)) + n2 * log (nseg * n2 / (n1 + nseg * n2)) + chi * n1 * nseg * n2 / (n1 + nseg * n2)) n1 = log f + (1 - 1 / nseg) * (1 - f) + chi * (1 - f) ^ 2 := by
  subst ef
  have hder : HasDerivAt (fun n1 ↦ n1 * log (n1 / (n1 + nseg * n2)) + n2 * log (nseg * n2 / (n1 + nseg * n2)) + chi * n1 * nseg * n2 / (n1 + nseg * n2)) _ n1 :=
    (((hasDerivAt_id' _).fun_mul (((hasDerivAt_id' _).fun_div ((hasDerivAt_id' _).add_const (nseg * n2)) (by positivity)).log (by positivity))).fun_add ((((hasDerivAt_const _ (nseg * n2)).fun_div ((hasDerivAt_id' _).add_const (nseg * n2)) (by positivity)).log (by positivity)).const_mul n2)).fun_add (((((hasDerivAt_id' _).const_mul chi).mul_const nseg).mul_const n2).fun_div ((hasDerivAt_id' _).add_const (nseg * n2)) (by positivity))
  rw [hder.deriv]
  field_simp
  ring

/-- For long chains, the logarithm of the equilibrium pressure ratio, ln x + 1 − x + chi(1 − x)², has the derivative (1 − x)(1 − 2 chi x)/x with respect to the solvent volume fraction x. -/
theorem slope_of_log_pressure_ratio_for_long_chains (x chi : ℝ) (hx : 0 < x) (hchi : 0 < chi) :
    deriv (fun x ↦ log x + 1 - x + chi * (1 - x) ^ 2) x = (1 - x) * (1 - 2 * chi * x) / x := by
  have hder : HasDerivAt (fun x ↦ log x + 1 - x + chi * (1 - x) ^ 2) _ x :=
    ((((hasDerivAt_id' _).log (by positivity)).add_const 1).fun_sub (hasDerivAt_id' _)).fun_add ((((hasDerivAt_id' _).const_sub 1).fun_pow 2).const_mul chi)
  rw [hder.deriv]
  field_simp
  ring

end SolventUptakeOfARubberyPolymer
